import Mathlib

/-!
# Tunnelling through a trapezoidal barrier: steps towards the Simmons formula

Independent electrons of mass M tunnel between identical free-electron metals at zero temperature through an opaque, slowly varying trapezoidal barrier of thickness L. The bias is V, the elementary charge e, and hp is Planck's constant h. Let b = 4πL√(2M)/hp. The variable u is the mean barrier height above an electrode's Fermi level: p for the left electrode, p + eV for the right.

Take the WKB transmission without its wall prefactor, replace the barrier by its mean height, and treat the bands as infinitely deep. The current density is then C[G(p) − G(p + eV)], with C = 4πMe/hp³ and G(u) = 4(b²u + 3b√u + 3)exp(−b√u)/b⁴. Keeping only the highest power of b√u gives G_S(u) = 4u·exp(−b√u)/b² and the Simmons formula. The two current densities are C times the integrals of −G′ and −G_S′ from p to p + eV.
-/

open Real

namespace TunnellingThroughATrapezoidalBarrierSteps

/-- The Simmons prefactor per unit charge, 4C/(e·b²) = (16πM/hp³)/b², equals 1/(2π·hp·L²), in which the electron mass has cancelled. -/
theorem simmons_prefactor_independent_of_mass (L M hp : ℝ) (hL : 0 < L) (hM : 0 < M) (hhp : 0 < hp) :
    16 * π * M / hp ^ 3 / (4 * π * L * √(2 * M) / hp) ^ 2 = 1 / (2 * π * hp * L ^ 2) := by
  field_simp
  rw [Real.sq_sqrt (by positivity)]
  ring

/-- For positive u and b, minus the derivative of G with respect to the barrier height u is 2(b√u + 1)exp(−b√u)/b². -/
theorem neg_deriv_untruncated_flow_function (u b : ℝ) (hu : 0 < u) (hb : 0 < b) :
    -deriv (fun u ↦ 4 * (b ^ 2 * u + 3 * b * √u + 3) * exp ((-b) * √u) / b ^ 4) u = 2 * (b * √u + 1) * exp ((-b) * √u) / b ^ 2 := by
  have hder : HasDerivAt (fun u ↦ 4 * (b ^ 2 * u + 3 * b * √u + 3) * exp ((-b) * √u) / b ^ 4) _ u :=
    ((((((hasDerivAt_id' _).const_mul (b ^ 2)).fun_add (((hasDerivAt_id' _).sqrt (by positivity)).const_mul (3 * b))).add_const 3).const_mul 4).fun_mul (((hasDerivAt_id' _).sqrt (by positivity)).const_mul (-b)).exp).div_const (b ^ 4)
  rw [hder.deriv]
  grind

/-- For positive u and b, minus the derivative of the Simmons approximation G_S with respect to the barrier height u is 2(b√u − 2)exp(−b√u)/b². -/
theorem neg_deriv_simmons_flow_function (u b : ℝ) (hu : 0 < u) (hb : 0 < b) :
    -deriv (fun u ↦ 4 * u * exp ((-b) * √u) / b ^ 2) u = 2 * (b * √u - 2) * exp ((-b) * √u) / b ^ 2 := by
  have hder : HasDerivAt (fun u ↦ 4 * u * exp ((-b) * √u) / b ^ 2) _ u :=
    (((hasDerivAt_id' _).const_mul 4).fun_mul (((hasDerivAt_id' _).sqrt (by positivity)).const_mul (-b)).exp).div_const (b ^ 2)
  rw [hder.deriv]
  grind

end TunnellingThroughATrapezoidalBarrierSteps
